import Mathlib

/-!
# Differential Rayleigh scattering cross-section of a small sphere

A homogeneous, non-absorbing sphere of refractive index m, in a gas whose index is set to 1, scatters linearly polarised light. The sphere is so small that the field is nearly uniform across it. Its radius is aa, its diameter DD, and KK = (m² − 1)/(m² + 2). The light has angular frequency om, wavelength ll and electric field amplitude F0; cc is the speed of light and ep the vacuum permittivity.

Three expressions are taken as premises: the induced dipole amplitude p₀ = 4π·ep·aa³·KK·F0, the incident irradiance ep·cc·F0²/2, and the mean power om⁴p₀²/(32π²·ep·cc³) that the dipole radiates per unit solid angle in directions perpendicular to itself.
-/

open Real

namespace DifferentialRayleighScatteringCrossSectionOf

/-- The mean power per unit solid angle radiated perpendicular to the induced dipole, divided by the incident irradiance, equals (om/cc)⁴ aa⁶ KK². -/
theorem differential_cross_section_perpendicular_to_dipole (aa KK ep cc F0 om : ℝ) (haa : 0 < aa) (hKK : 0 < KK) (hep : 0 < ep) (hcc : 0 < cc)
    (hF0 : 0 < F0) (hom : 0 < om) :
    om ^ 4 * (4 * π * ep * aa ^ 3 * KK * F0) ^ 2 / (32 * π ^ 2 * ep * cc ^ 3) / (ep * cc * F0 ^ 2 / 2) = (om / cc) ^ 4 * aa ^ 6 * KK ^ 2 := by
  field_simp
  ring

/-- The fourth power of the wavenumber 2π/ll times the sixth power of the radius DD/2 equals π⁴ DD⁶/(4 ll⁴). -/
theorem wavenumber_radius_factor_in_diameter_and_wavelength (DD ll : ℝ) (hDD : 0 < DD) (hll : 0 < ll) :
    (2 * π / ll) ^ 4 * (DD / 2) ^ 6 = π ^ 4 * DD ^ 6 / (4 * ll ^ 4) := by
  ring

end DifferentialRayleighScatteringCrossSectionOf
